import Mathlib

/-!
# Band crossing and strength crossover in a model of Cr-doped Bi₂Se₃

In a four-band Dirac model of Bi₂Se₃ with velocity v and half-gap m (ms), chromium adds uniform exchange fields J₁, J₂ along z on two orbitals. The axial coupling is a = (J₁ + J₂)/2 (av), the tensor coupling b = (J₁ − J₂)/2 (bv). For wavevectors along z, with p = ħv|k_z|, the levels are a ± R₊ and −a ± R₋, where R± = √(p² + (m ± b)²). For a > max(m, b), the middle bands cross where R₊ + R₋ = 2a, giving R₊ = a + mb/a.

The variable y is the exchange strength λ = max(a, b)/m. At fixed b/a, the crossing wavevector is proportional to √(λ² − 1), with leading forms √(2(λ − 1)) near threshold and λ at strong exchange. Their crossover is defined by both missing by the same factor: λ² − 1 = λ√(2(λ − 1)).
-/

open Real

namespace BandCrossingAndStrengthCrossoverIn

/-- For positive a, b and m, the expression p² = R₊² − (m + b)², evaluated at the crossing value R₊ = a + mb/a, equals (a² − m²)(a² − b²)/a². -/
theorem squared_crossing_momentum_factorization (av bv ms : ℝ) (hav : 0 < av) (hbv : 0 < bv) (hms : 0 < ms) :
    (av + ms * bv / av) ^ 2 - (ms + bv) ^ 2 = (av ^ 2 - ms ^ 2) * (av ^ 2 - bv ^ 2) / av ^ 2 := by
  field_simp
  ring

/-- For positive exchange strength λ, the difference of the squared sides of the crossover condition, (λ² − 1)² − 2λ²(λ − 1), factors as (λ − 1)(λ³ − λ² − λ − 1). -/
theorem squared_crossover_condition_factors_into_cubic (y : ℝ) (hy : 0 < y) :
    (y ^ 2 - 1) ^ 2 - 2 * y ^ 2 * (y - 1) = (y - 1) * (y ^ 3 - y ^ 2 - y - 1) := by
  ring

end BandCrossingAndStrengthCrossoverIn
